import Mathlib

/-!
# Trapped gas in a film growing under ion bombardment

A film grows at a steady rate while gas ions strike it, and each layer is gradually buried. An arriving ion is trapped with probability a, at a depth uniformly distributed between 0 and L below the moving surface. Later ions release gas trapped in this zone, each with cross-section s per trapped atom. Released gas leaves for good, and gas deeper than L stays in place. The parameters a, s, L and n are constant.

For one layer in the zone, p is the ion fluence (ions per area) received since it formed, and g is its number of trapped gas atoms per volume. The number of film atoms per volume, gas not counted, is n. R is the number of ions arriving per film atom added (net), and x is the number of trapped gas atoms per film atom once the layer has left the zone.
-/

open Real

namespace TrappedGasInAFilmGrowing

/-- The gas density g = a/(sL) · (1 − e^(−sp)) of a layer changes with the fluence p at the rate a/L − sg, which is implantation minus release. -/
theorem gas_density_satisfies_implantation_release_balance (a s L p g : ℝ) (ha : 0 < a) (hs : 0 < s) (hL : 0 < L) (hp : 0 < p)
    (eg : g = a / (s * L) * (1 - exp ((-s) * p))) :
    deriv (fun p ↦ a / (s * L) * (1 - exp ((-s) * p))) p = a / L - s * g := by
  subst eg
  have hder : HasDerivAt (fun p ↦ a / (s * L) * (1 - exp ((-s) * p))) _ p :=
    (((hasDerivAt_id' _).const_mul (-s)).exp.const_sub 1).const_mul (a / (s * L))
  rw [hder.deriv]
  field_simp
  ring

/-- At zero fluence, the expression a/(sL) · (1 − e^(−sp)) for the gas density of a layer is zero. -/
theorem gas_density_zero_at_zero_fluence (a s L : ℝ) (ha : 0 < a) (hs : 0 < s) (hL : 0 < L) :
    a / (s * L) * (1 - exp ((-s) * 0)) = 0 := by
  norm_num

/-- The gas density at the fluence RnL, which a layer has received when it leaves the zone, divided by n gives the gas content x = a/(nsL) · (1 − e^(−RnsL)). -/
theorem gas_content_from_density_at_zone_exit (a s L n R x : ℝ) (ha : 0 < a) (hs : 0 < s) (hL : 0 < L) (hn : 0 < n) (hR : 0 < R)
    (ex : x = a / (n * s * L) * (1 - exp ((-R) * n * s * L))) :
    a / (s * L) * (1 - exp ((-s) * (R * n * L))) / n = x := by
  subst ex
  ring

/-- The derivative of the gas content with respect to R, with a, s, L and n held fixed, is a · e^(−RnsL). -/
theorem deriv_gas_content_wrt_ion_ratio (a s L n R : ℝ) (ha : 0 < a) (hs : 0 < s) (hL : 0 < L) (hn : 0 < n) (hR : 0 < R) :
    deriv (fun R ↦ a / (n * s * L) * (1 - exp ((-R) * n * s * L))) R = a * exp ((-R) * n * s * L) := by
  have hder : HasDerivAt (fun R ↦ a / (n * s * L) * (1 - exp ((-R) * n * s * L))) _ R :=
    (((((hasDerivAt_id' _).fun_neg.mul_const n).mul_const s).mul_const L).exp.const_sub 1).const_mul (a / (n * s * L))
  rw [hder.deriv]
  field_simp

end TrappedGasInAFilmGrowing
